import Mathlib

/-!
# Silicon in equilibrium with a gas of hydrogen and HCl

Solid silicon of unit activity is in equilibrium with an ideal gas at fixed temperature and total pressure p. The gas contains H₂ with mole fraction hh, HCl with mole fraction u, SiCl₂, and the molecules SiH₄₋ₙClₙ with n = 0 to 4. Equilibrium constants are written with partial pressures: gd belongs to Si(s) + 2 HCl ⇌ SiCl₂ + H₂, and g0 to g4 belong to Si(s) + n HCl + (2 − n) H₂ ⇌ SiH₄₋ₙClₙ for n = 0 to 4.

In excess hydrogen, with the H₂ mole fraction set to 1, mass action gives SiH₄₋ₙClₙ the mole fraction aₙ p, where aₙ is the constant for n times uⁿ. As is the sum of aₙ, Bs the sum of n aₙ, and Cs the sum of n² aₙ.
-/

open Real

namespace SiliconInEquilibriumWithAGas

/-- The SiCl₂ partial pressure given by mass action, divided by the total pressure, equals gd u²/hh. The total pressure cancels from the SiCl₂ mole fraction. -/
theorem sicl2_mole_fraction_independent_of_pressure (u p hh gd : ℝ) (hu : 0 < u) (hp : 0 < p) (hhh : 0 < hh) (hgd : 0 < gd) :
    gd * (u * p) ^ 2 / (hh * p) / p = gd * u ^ 2 / hh := by
  field_simp

/-- For the molecules SiH₄₋ₙClₙ, the combination As Cs − Bs² equals the sum of (n − m)² aₘ aₙ over all pairs m < n of chlorine numbers from 0 to 4. -/
theorem chlorine_weighted_sums_eq_pair_sum (u g0 g1 g2 g3 g4 As Bs Cs : ℝ) (hu : 0 < u) (hg0 : 0 < g0) (hg1 : 0 < g1) (hg2 : 0 < g2)
    (hg3 : 0 < g3) (hg4 : 0 < g4)
    (eAs : As = g0 + g1 * u + g2 * u ^ 2 + g3 * u ^ 3 + g4 * u ^ 4)
    (eBs : Bs = g1 * u + 2 * g2 * u ^ 2 + 3 * g3 * u ^ 3 + 4 * g4 * u ^ 4)
    (eCs : Cs = g1 * u + 4 * g2 * u ^ 2 + 9 * g3 * u ^ 3 + 16 * g4 * u ^ 4) :
    As * Cs - Bs ^ 2 = g0 * g1 * u + 4 * g0 * g2 * u ^ 2 + 9 * g0 * g3 * u ^ 3 + 16 * g0 * g4 * u ^ 4 + g1 * g2 * u ^ 3 + 4 * g1 * g3 * u ^ 4 + 9 * g1 * g4 * u ^ 5 + g2 * g3 * u ^ 5 + 4 * g2 * g4 * u ^ 6 + g3 * g4 * u ^ 7 := by
  subst eCs eBs eAs
  ring

end SiliconInEquilibriumWithAGas
